import Mathlib

/-!
# Vacancy-limited diffusion of gold in dislocation-free silicon

Gold diffuses into a dislocation-free silicon wafer from its surface. Interstitial gold atoms fill vacancies and become substitutional gold, which is immobile. Interstitial gold is taken to be at its equilibrium concentration throughout the region considered, and the reaction to be in local equilibrium, so vacancies and substitutional gold stand in the fixed ratio cv/cs. Here cs and cv are the equilibrium concentrations of substitutional gold and of vacancies in contact with the gold source. The wafer starts with vacancies at concentration cv and has no internal vacancy sources. Before vacancies arrive from the surface, substitutional gold reaches the plateau concentration cb = cs·cv/(cs + cv). DV is the diffusivity of vacancies, and DB0 = DV·cv/(cs + cv) is the effective diffusivity of substitutional gold.
-/

open Real

namespace VacancyLimitedDiffusionOfGoldIn

/-- The plateau concentration of substitutional gold and the concentration of vacancies in local equilibrium with it add up to the initial vacancy concentration. -/
theorem plateau_gold_plus_remaining_vacancies_eq_initial_vacancies (cs cv cb : ℝ) (hcs : 0 < cs) (hcv : 0 < cv) (ecb : cb = cs * cv / (cs + cv)) :
    cb + cb * cv / cs = cv := by
  subst ecb
  field_simp

/-- The equilibrium concentration of substitutional gold exceeds its plateau concentration by cs²/(cs + cv). -/
theorem equilibrium_gold_minus_plateau_gold (cs cv cb : ℝ) (hcs : 0 < cs) (hcv : 0 < cv) (ecb : cb = cs * cv / (cs + cv)) :
    cs - cb = cs ^ 2 / (cs + cv) := by
  subst ecb
  field_simp
  ring

/-- The vacancy diffusivity equals the effective diffusivity of substitutional gold times the ratio of its equilibrium concentration to its plateau concentration. -/
theorem vacancy_diffusivity_from_effective_diffusivity_and_plateau (cs cv DV DB0 cb : ℝ) (hcs : 0 < cs) (hcv : 0 < cv) (hDV : 0 < DV)
    (eDB0 : DB0 = DV * cv / (cs + cv)) (ecb : cb = cs * cv / (cs + cv)) :
    DB0 * cs / cb = DV := by
  subst ecb eDB0
  field_simp

end VacancyLimitedDiffusionOfGoldIn
